import Mathlib

/-!
# Energy gradient of a trial state in the two-band model near K

One valley of gapped graphene or hexagonal BN is modelled by H = ħv(q_x σ_x + q_y σ_y) + Δσ_z, with Pauli matrices acting on sublattices A and B, velocity v > 0 and wavevector measured from K. Take the wavevector along x, with magnitude q > 0. The normalised trial state has amplitudes cos(θ/2) on A and exp(iφ) sin(θ/2) on B. Its energy, taken as given here, is E = Δ cos θ + ħvq sin θ cos φ. The derivatives of E with respect to θ and φ form the gradient used to minimise it.

In the theorems, m is Δ, half the band gap at K; y is the energy ħvq; th is the polar angle θ; and ph is the relative phase φ. All four are assumed positive.
-/

open Real

namespace EnergyGradientOfATrialState

/-- At fixed relative phase φ, the derivative of the trial energy Δ cos θ + ħvq sin θ cos φ with respect to the polar angle θ is −Δ sin θ + ħvq cos θ cos φ. -/
theorem trial_energy_deriv_polar_angle (y m th ph : ℝ) (hy : 0 < y) (hm : 0 < m) (hth : 0 < th) (hph : 0 < ph) :
    deriv (fun th ↦ m * cos th + y * sin th * cos ph) th = (-m) * sin th + y * cos th * cos ph := by
  have hder : HasDerivAt (fun th ↦ m * cos th + y * sin th * cos ph) _ th :=
    ((hasDerivAt_id' _).cos.const_mul m).fun_add (((hasDerivAt_id' _).sin.const_mul y).mul_const (cos ph))
  rw [hder.deriv]
  ring

/-- At fixed polar angle θ, the derivative of the trial energy Δ cos θ + ħvq sin θ cos φ with respect to the relative phase φ is −ħvq sin θ sin φ. -/
theorem trial_energy_deriv_relative_phase (y m th ph : ℝ) (hy : 0 < y) (hm : 0 < m) (hth : 0 < th) (hph : 0 < ph) :
    deriv (fun ph ↦ m * cos th + y * sin th * cos ph) ph = (-y) * sin th * sin ph := by
  have hder : HasDerivAt (fun ph ↦ m * cos th + y * sin th * cos ph) _ ph :=
    ((hasDerivAt_id' _).cos.const_mul (y * sin th)).const_add (m * cos th)
  rw [hder.deriv]
  ring

end EnergyGradientOfATrialState
